import Mathlib

/-!
# The Fowler–Guggenheim isotherm: slope and grand potential

Molecules adsorb on a lattice of equivalent sites, each with z nearest neighbours and holding at most one molecule. Each neighbouring pair adds an energy w, and mixing is taken to be random. The layer is in equilibrium with an ideal gas at pressure p and temperature T; K is the adsorption constant and k Boltzmann's constant.

The coverage θ is written th, and a = −zw/(kT) is the dimensionless attraction, positive for w < 0. The Fowler–Guggenheim isotherm is ln(Kp) = L(θ), with L(θ) = ln(θ/(1−θ)) − aθ. The grand potential per site, divided by kT, is θ ln θ + (1−θ) ln(1−θ) − aθ²/2 − θ ln(Kp). Both expressions are taken as given.

The variable x = 2θ − 1 is twice the deviation from half coverage, hh = ln(Kp) + a/2 is the shifted logarithmic pressure, and log is the natural logarithm.
-/

open Real

namespace TheFowlerGuggenheimIsothermSlopeAnd

/-- For attraction a > 0 and positive coverage θ ≠ 1, the derivative of the logarithmic isotherm L(θ) = ln(θ/(1−θ)) − aθ with respect to θ is 1/(θ(1−θ)) − a. -/
theorem log_isotherm_slope (th a : ℝ) (hth : 0 < th) (ha : 0 < a) (hne : 1 - th ≠ 0) (hne1 : th * (1 - th) ≠ 0) :
    deriv (fun th ↦ log (th / (1 - th)) - a * th) th = 1 / (th * (1 - th)) - a := by
  have hder : HasDerivAt (fun th ↦ log (th / (1 - th)) - a * th) _ th :=
    (((hasDerivAt_id' _).fun_div ((hasDerivAt_id' _).const_sub 1) hne).log (by positivity)).fun_sub ((hasDerivAt_id' _).const_mul a)
  rw [hder.deriv]
  field_simp
  ring

/-- For a > 0 and x > 0, substituting θ = (1+x)/2 and ln(Kp) = hh − a/2 turns the grand potential per site, divided by kT, into ((1+x)/2) ln((1+x)/2) + ((1−x)/2) ln((1−x)/2) − a·x²/8 − hh·x/2 + a/8 − hh/2. -/
theorem grand_potential_in_centred_coverage (x a hh : ℝ) (hx : 0 < x) (ha : 0 < a) :
    (1 + x) / 2 * log ((1 + x) / 2) + (1 - (1 + x) / 2) * log (1 - (1 + x) / 2) - a * ((1 + x) / 2) ^ 2 / 2 - (1 + x) / 2 * (hh - a / 2) = (1 + x) / 2 * log ((1 + x) / 2) + (1 - x) / 2 * log ((1 - x) / 2) - a * x ^ 2 / 8 - hh * x / 2 + a / 8 - hh / 2 := by
  ring

end TheFowlerGuggenheimIsothermSlopeAnd
